import Mathlib

/-!
# Read level of an erased NOR array with exponential noise

The threshold voltage of an erased NOR cell is modelled as the sum of two independent parts: a Gaussian threshold set by erasure, with standard deviation sg, and a positive, exponentially distributed noise shift with mean l. The deviation of the erasure part from its own mean is y. A cell is misread if its threshold voltage exceeds the read level, and q is the permitted probability of this per cell. Far up the tail, the probability that the threshold voltage lies more than v above the Gaussian mean is approximated by exp(−v/l + sg²/(2l²)). Setting this equal to q gives the read-level offset sg²/(2l) + l·log(1/q), measured from the Gaussian mean, where log is the natural logarithm.
-/

open Real

namespace ReadLevelOfAnErasedNor

/-- The exponent −y²/(2sg²) + y/l, from the Gaussian erasure part and the exponential noise, equals the exponent of a Gaussian of the same width sg centred at y = sg²/l, plus the constant sg²/(2l²). -/
theorem erasure_noise_exponent_complete_square (y sg l : ℝ) (hsg : 0 < sg) (hl : 0 < l) :
    (-y ^ 2) / (2 * sg ^ 2) + y / l = (-(y - sg ^ 2 / l) ^ 2) / (2 * sg ^ 2) + sg ^ 2 / (2 * l ^ 2) := by
  field_simp
  ring

/-- The derivative of the far-tail read-level offset with respect to the mean noise shift l, at fixed Gaussian spread sg and permitted probability q, is log(1/q) − sg²/(2l²). -/
theorem deriv_read_level_offset_wrt_mean_noise (sg l q : ℝ) (hsg : 0 < sg) (hl : 0 < l) (hq : 0 < q) :
    deriv (fun l ↦ sg ^ 2 / (2 * l) + l * log (1 / q)) l = log (1 / q) - sg ^ 2 / (2 * l ^ 2) := by
  have hder : HasDerivAt (fun l ↦ sg ^ 2 / (2 * l) + l * log (1 / q)) _ l :=
    ((hasDerivAt_const _ (sg ^ 2)).fun_div ((hasDerivAt_id' _).const_mul 2) (by positivity)).fun_add ((hasDerivAt_id' _).mul_const (log (1 / q)))
  rw [hder.deriv]
  ring

end ReadLevelOfAnErasedNor
